import Mathlib

/-!
# Load voltage relative to the supply in a series RLC step response

A CMOS output drives a capacitive load C through a total series resistance R and an inductance L. The driver is an ideal voltage step from 0 to the supply voltage V0 at time zero. The elements are linear and constant, the load voltage and the current are zero before the step, and no semiconductor junction conducts. The excess is the load voltage minus V0, so a positive excess means overshoot.

In the theorems, t is the time since the step, w = 1/√(LC) is the undamped angular frequency, and z = (R/2)√(C/L) is the damping ratio. For the overdamped circuit (z > 1), a = w(z − √(z² − 1)) and b = w(z + √(z² − 1)) are the decay rates of the two exponentials.
-/

open Real

namespace LoadVoltageRelativeToTheSupply

/-- At time zero, the expression for the underdamped excess equals −V0. -/
theorem underdamped_excess_at_time_zero (w V0 z : ℝ) (hw : 0 < w) (hV0 : 0 < V0) (hz : 0 < z) (hne : √(1 - z ^ 2) ≠ 0) :
    (-V0) * exp ((-z) * w * 0) * (cos (w * √(1 - z ^ 2) * 0) + z / √(1 - z ^ 2) * sin (w * √(1 - z ^ 2) * 0)) = -V0 := by
  norm_num

/-- The time derivative of the underdamped excess is a sine of angular frequency w√(1 − z²) with the decaying amplitude V0·w/√(1 − z²)·exp(−z·w·t). -/
theorem deriv_underdamped_excess (t w V0 z : ℝ) (ht : 0 < t) (hw : 0 < w) (hV0 : 0 < V0) (hz : 0 < z)
    (hne : √(1 - z ^ 2) ≠ 0) :
    deriv (fun t ↦ (-V0) * exp ((-z) * w * t) * (cos (w * √(1 - z ^ 2) * t) + z / √(1 - z ^ 2) * sin (w * √(1 - z ^ 2) * t))) t = V0 * w / √(1 - z ^ 2) * exp ((-z) * w * t) * sin (w * √(1 - z ^ 2) * t) := by
  have hder : HasDerivAt (fun t ↦ (-V0) * exp ((-z) * w * t) * (cos (w * √(1 - z ^ 2) * t) + z / √(1 - z ^ 2) * sin (w * √(1 - z ^ 2) * t))) _ t :=
    (((hasDerivAt_id' _).const_mul ((-z) * w)).exp.const_mul (-V0)).fun_mul (((hasDerivAt_id' _).const_mul (w * √(1 - z ^ 2))).cos.fun_add (((hasDerivAt_id' _).const_mul (w * √(1 - z ^ 2))).sin.const_mul (z / √(1 - z ^ 2))))
  rw [hder.deriv]
  grind

/-- The time derivative of the overdamped excess is V0·a·b/(b − a) times the difference of the exponentials exp(−a·t) and exp(−b·t). -/
theorem deriv_overdamped_excess (t V0 a b : ℝ) (ht : 0 < t) (hV0 : 0 < V0) (ha : 0 < a) (hb : 0 < b) (hne : b - a ≠ 0) :
    deriv (fun t ↦ (-V0) * (b * exp ((-a) * t) - a * exp ((-b) * t)) / (b - a)) t = V0 * a * b * (exp ((-a) * t) - exp ((-b) * t)) / (b - a) := by
  have hder : HasDerivAt (fun t ↦ (-V0) * (b * exp ((-a) * t) - a * exp ((-b) * t)) / (b - a)) _ t :=
    (((((hasDerivAt_id' _).const_mul (-a)).exp.const_mul b).fun_sub (((hasDerivAt_id' _).const_mul (-b)).exp.const_mul a)).const_mul (-V0)).div_const (b - a)
  rw [hder.deriv]
  ring

end LoadVoltageRelativeToTheSupply
